import Mathlib

/-!
# Radial growth of a thin oxide platelet in silicon by oxygen diffusion

An oxide platelet in silicon, a thin disc of radius a, grows by quasi-static diffusion of dilute oxygen with constant diffusivity Ds. The interface concentration is fixed at Cᵢ; exc = C_O − Cᵢ, where C_O is the far concentration (with competing platelets, the total oxygen content). An isolated disc captures 8·Ds·a·exc atoms per unit time; the oxide holds cps oxygen atoms per volume. The thickness is either a constant hs, giving radial speed v = 4·Ds·exc/(π·hs·cps), or kap·a with constant kap. Time is t, the initial radius ar. Competing identical platelets, ns per volume, each see the mean dissolved concentration as their far value. In oblate spheroidal coordinates x, y, the distance from the axis is ρ = a√((1+x²)(1−y²)) and the height is z = a·x·y. The concentration around an isolated disc is Cᵢ + exc·2·arctan(x)/π.
-/

open Real

namespace RadialGrowthOfAThinOxide

/-- In oblate spheroidal coordinates, the squared distance ρ² + z² from the centre of the disc equals a²(1 + x² − y²). -/
theorem squared_distance_from_centre_in_spheroidal_coordinates (a x y : ℝ) (ha : 0 < a) (hx : 0 < x) (hy : 0 < y) :
    a ^ 2 * (1 + x ^ 2) * (1 - y ^ 2) + (a * x * y) ^ 2 = a ^ 2 * (1 + x ^ 2 - y ^ 2) := by
  ring

/-- For x > 0, the derivative of the normalised concentration profile 2·arctan(x)/π with respect to x, multiplied by 1 + x², is the constant 2/π. -/
theorem arctan_profile_weighted_derivative_is_constant (x : ℝ) (hx : 0 < x) :
    (1 + x ^ 2) * deriv (fun x ↦ 2 * arctan x / π) x = 2 / π := by
  have hder : HasDerivAt (fun x ↦ 2 * arctan x / π) _ x :=
    ((hasDerivAt_id' _).arctan.const_mul 2).div_const π
  rw [hder.deriv]
  field_simp

/-- For a platelet of thickness kap·a whose radius follows a(t) = √(ar² + 16·Ds·exc·t/(3π·kap·cps)), the time derivative of the oxygen content π·kap·cps·a(t)³ equals the capture rate 8·Ds·exc·a(t) for t > 0. -/
theorem parabolic_growth_satisfies_oxygen_balance_at_fixed_shape (t Ds exc cps ar kap : ℝ) (ht : 0 < t) (hDs : 0 < Ds) (hexc : 0 < exc) (hcps : 0 < cps)
    (har : 0 < ar) (hkap : 0 < kap) :
    deriv (fun t ↦ π * kap * cps * (√(ar ^ 2 + 16 * Ds * exc * t / (3 * π * kap * cps))) ^ 3) t = 8 * Ds * exc * √(ar ^ 2 + 16 * Ds * exc * t / (3 * π * kap * cps)) := by
  have hder : HasDerivAt (fun t ↦ π * kap * cps * (√(ar ^ 2 + 16 * Ds * exc * t / (3 * π * kap * cps))) ^ 3) _ t :=
    ((((((hasDerivAt_id' _).const_mul (16 * Ds * exc)).div_const (3 * π * kap * cps)).const_add (ar ^ 2)).sqrt (by positivity)).fun_pow 3).const_mul (π * kap * cps)
  rw [hder.deriv]
  field_simp
  ring

/-- Subtracting the precipitated oxygen per volume, ns·π·a²·hs·cps, from exc in the growth speed at fixed thickness gives v·(1 − a²/a∞²). Here v is the undepleted speed and a∞² = exc/(π·ns·hs·cps). -/
theorem growth_speed_reduced_by_competition_for_oxygen (a Ds exc hs cps ns : ℝ) (ha : 0 < a) (hDs : 0 < Ds) (hexc : 0 < exc) (hhs : 0 < hs)
    (hcps : 0 < cps) (hns : 0 < ns) :
    4 * Ds * (exc - ns * π * a ^ 2 * hs * cps) / (π * hs * cps) = 4 * Ds * exc / (π * hs * cps) * (1 - a ^ 2 / (exc / (π * ns * hs * cps))) := by
  field_simp

end RadialGrowthOfAThinOxide
